import Mathlib

/-!
# Growth per cycle with precursor desorption and incomplete conversion

An oxide film grows in cycles of precursor pulse, purge and water pulse. Every purge starts from a full precursor layer. Held molecules desorb during the purge, and the remaining ones turn into oxide during the water pulse, where desorption is neglected. Both rates follow an Arrhenius law.

Here p is the reaction prefactor times the water pulse duration, q the desorption prefactor times the purge duration, u the reaction energy, v the desorption energy and w = k_B·T. The reaction exponent is z = p·exp(−u/w), the desorption exponent Y = q·exp(−v/w). The growth per cycle, divided by its value without desorption and with every molecule converted, is g = (1 − exp(−z))·exp(−Y). The quantity fz = z/(exp(z) − 1) is the derivative of ln g with respect to the logarithm of the water pulse duration at fixed temperature.
-/

open Real

namespace GrowthPerCycleWithPrecursorDesorption

/-- The derivative of the water pulse sensitivity z/(exp(z) − 1) with respect to the reaction exponent z, multiplied by z, equals fz·(1 − z − fz). -/
theorem water_pulse_sensitivity_deriv (z fz : ℝ) (hz : 0 < z) (hne : exp z - 1 ≠ 0) (efz : fz = z / (exp z - 1)) :
    z * deriv (fun z ↦ z / (exp z - 1)) z = fz * (1 - z - fz) := by
  subst efz
  have hder : HasDerivAt (fun z ↦ z / (exp z - 1)) _ z :=
    (hasDerivAt_id' _).fun_div ((hasDerivAt_id' _).exp.sub_const 1) hne
  rw [hder.deriv]
  field_simp
  ring

/-- The derivative of ln g with respect to q, multiplied by q, equals −Y when the temperature, the energies and p are held fixed. -/
theorem purge_sensitivity_eq_neg_desorption_exponent (p q u v w Y : ℝ) (hp : 0 < p) (hq : 0 < q) (hu : 0 < u) (hv : 0 < v) (hw : 0 < w)
    (eY : Y = q * exp ((-v) / w)) :
    q * deriv (fun q ↦ log (1 - exp (-(p * exp ((-u) / w)))) - q * exp ((-v) / w)) q = -Y := by
  subst eY
  have hder : HasDerivAt (fun q ↦ log (1 - exp (-(p * exp ((-u) / w)))) - q * exp ((-v) / w)) _ q :=
    ((hasDerivAt_id' _).mul_const (exp ((-v) / w))).const_sub (log (1 - exp (-(p * exp ((-u) / w)))))
  rw [hder.deriv]
  ring

end GrowthPerCycleWithPrecursorDesorption
